import Mathlib

/-!
# Variational integrals for H⁻ and two-electron ions: the uncorrelated product and explicit r₁₂ correlation

Two electrons in a spin singlet move around a fixed nucleus of charge Z (Z = 1 for H⁻), in atomic units. Let t, u, w be a trial function's normalised means of the kinetic energy, 1/r₁+1/r₂ and 1/r₁₂ before rescaling. For Zu > w, the best scale gives the energy −(Zu−w)²/(4t).

The following integrals are taken as given. Two 1s orbitals with exponents a and b have direct repulsion ab(a²+3ab+b²)/(a+b)³. Their symmetrised product with exponents 1±√y has u = 2, t = 1+y(1−S)/(1+S) and w = ((1−y)(5−y)+5S)/(8(1+S)), where S = (1−y)³.

For the explicitly correlated function (1+g·r₁₂)·exp(−r₁−r₂)/π, with correlation coefficient g, Ng is the squared norm, Nt = Ng·t and Nu = Ng·u. Their polynomial expressions in g enter as hypotheses.
-/

open Real

namespace VariationalIntegralsForHAndTwo

/-- When both 1s orbitals have the same exponent a > 0, the expression for the direct repulsion reduces to 5a/8. -/
theorem direct_repulsion_at_equal_exponents (a : ℝ) (ha : 0 < a) :
    a * a * (a ^ 2 + 3 * a * a + a ^ 2) / (a + a) ^ 3 = 5 * a / 8 := by
  field_simp
  ring

/-- At y = 0, the uncorrelated product, the best-scale energy expression −(Zu−w)²/(4t) equals −(Z − 5/16)². -/
theorem best_scale_energy_of_uncorrelated_product (Z : ℝ) (hZ : 0 < Z) (hne : 4 * (1 + 0 * (1 - (1 - 0) ^ 3) / (1 + (1 - 0) ^ 3)) ≠ 0)
    (hne1 : 8 * (1 + (1 - 0) ^ 3) ≠ 0) (hne2 : 1 + (1 - 0) ^ 3 ≠ 0) :
    (-(2 * Z - ((1 - 0) * (5 - 0) + 5 * (1 - 0) ^ 3) / (8 * (1 + (1 - 0) ^ 3))) ^ 2) / (4 * (1 + 0 * (1 - (1 - 0) ^ 3) / (1 + (1 - 0) ^ 3))) = -(Z - 5 / 16) ^ 2 := by
  ring

/-- For the explicitly correlated function, the given polynomials for the kinetic integral Nt, the integral Nu of 1/r₁+1/r₂ and the squared norm Ng satisfy Nt − Nu + Ng = g². -/
theorem explicit_correlation_kinetic_minus_attraction_plus_norm_eq_g_sq (g Ng Nt Nu : ℝ) (hg : 0 < g) (eNg : Ng = 1 + 35 * g / 8 + 6 * g ^ 2)
    (eNt : Nt = 1 + 25 * g / 8 + 4 * g ^ 2) (eNu : Nu = 2 + 15 * g / 2 + 9 * g ^ 2) :
    Nt - Nu + Ng = g ^ 2 := by
  subst eNu eNt eNg
  ring

/-- For the explicitly correlated function, Nu² − 2·Nt·Ng, which is Ng²(u² − 2t), equals 2 + 15g + 1437g²/32 + 125g³/2 + 33g⁴, a quartic in g with positive coefficients. -/
theorem explicit_correlation_u_sq_sub_two_t_quartic (g Ng Nt Nu : ℝ) (hg : 0 < g) (eNg : Ng = 1 + 35 * g / 8 + 6 * g ^ 2)
    (eNt : Nt = 1 + 25 * g / 8 + 4 * g ^ 2) (eNu : Nu = 2 + 15 * g / 2 + 9 * g ^ 2) :
    Nu ^ 2 - 2 * Nt * Ng = 2 + 15 * g + 1437 * g ^ 2 / 32 + 125 * g ^ 3 / 2 + 33 * g ^ 4 := by
  subst eNu eNt eNg
  ring

end VariationalIntegralsForHAndTwo
